import Mathlib

/-!
# Threshold-voltage steps in transistors: uncorrected total shift and detection limit

Charges trapped in a small transistor under stress shift its threshold voltage in steps that add up to the total shift. The number of steps is a Poisson variable, and their heights are independent of each other and of this number, with an exponential distribution of mean h. Only steps of height d or more are recorded. The symbol u is the reduced detection limit d/h.

An uncorrected reading treats the recorded steps as a complete set, with a Poisson-distributed number and exponentially distributed heights, and takes the means of both from the recorded steps. Relative to the true values, it gives the mean of the total shift multiplied by (1 + u)·exp(−u) and the variance multiplied by (1 + u)²·exp(−u). The theorems concern the derivatives of these two ratios with respect to u.
-/

open Real

namespace ThresholdVoltageStepsInTransistorsUncorrected

/-- For a reduced detection limit u > 0, the ratio of the uncorrected to the true mean total shift, (1 + u)·exp(−u), has the derivative −u·exp(−u) with respect to u. -/
theorem deriv_uncorrected_to_true_mean_ratio (u : ℝ) (hu : 0 < u) :
    deriv (fun u ↦ (1 + u) * exp (-u)) u = (-u) * exp (-u) := by
  have hder : HasDerivAt (fun u ↦ (1 + u) * exp (-u)) _ u :=
    ((hasDerivAt_id' _).const_add 1).fun_mul (hasDerivAt_id' _).fun_neg.exp
  rw [hder.deriv]
  ring

/-- For a reduced detection limit u > 0, the ratio of the uncorrected to the true variance of the total shift, (1 + u)²·exp(−u), has the derivative (1 − u²)·exp(−u) with respect to u. -/
theorem deriv_uncorrected_to_true_variance_ratio (u : ℝ) (hu : 0 < u) :
    deriv (fun u ↦ (1 + u) ^ 2 * exp (-u)) u = (1 - u ^ 2) * exp (-u) := by
  have hder : HasDerivAt (fun u ↦ (1 + u) ^ 2 * exp (-u)) _ u :=
    (((hasDerivAt_id' _).const_add 1).fun_pow 2).fun_mul (hasDerivAt_id' _).fun_neg.exp
  rw [hder.deriv]
  ring

end ThresholdVoltageStepsInTransistorsUncorrected
